import Mathlib

/-!
# Current diversion and recovery in a superconducting wire detector

An ideal source of constant bias current ib feeds a superconducting wire in parallel with a load resistance r. The whole wire has constant kinetic inductance Ls; magnetic inductance and capacitance are neglected. A photon creates a hotspot, a constant series resistance rh lasting a time td. Time t is measured from the moment the hotspot heals, when the wire carries the current i0. The wire current I obeys Ls·dI/dt + R·I = r·(ib − I), with R = rh for −td < t < 0 and R = 0 otherwise. Idrop is the expression for the current during diversion into the load, starting from ib at t = −td, and Irec is the current during recovery. Over the recovery, the voltage pulse has area Ls·(ib − i0) and delivers heat Ls·(ib − i0)²/2 to the load. All parameters are positive.
-/

open Real

namespace CurrentDiversionAndRecoveryInA

/-- The expression Idrop = ib·(r + rh·exp(−(t + td)·(r + rh)/Ls))/(r + rh), taken at t > 0, satisfies the circuit equation with the resistance held at rh: Ls·dIdrop/dt + rh·Idrop = r·(ib − Idrop). -/
theorem diversion_expression_satisfies_circuit_equation (t Ls r rh ib td Idrop : ℝ) (ht : 0 < t) (hLs : 0 < Ls) (hr : 0 < r) (hrh : 0 < rh)
    (hib : 0 < ib) (htd : 0 < td)
    (eIdrop : Idrop = ib * (r + rh * exp ((-(t + td)) * (r + rh) / Ls)) / (r + rh)) :
    Ls * deriv (fun t ↦ ib * (r + rh * exp ((-(t + td)) * (r + rh) / Ls)) / (r + rh)) t + rh * Idrop = r * (ib - Idrop) := by
  subst eIdrop
  have hder : HasDerivAt (fun t ↦ ib * (r + rh * exp ((-(t + td)) * (r + rh) / Ls)) / (r + rh)) _ t :=
    (((((((hasDerivAt_id' _).add_const td).fun_neg.mul_const (r + rh)).div_const Ls).exp.const_mul rh).const_add r).const_mul ib).div_const (r + rh)
  rw [hder.deriv]
  field_simp
  ring

/-- For t > 0, the recovery current Irec = ib − (ib − i0)·exp(−t·r/Ls) satisfies the circuit equation of the wire without resistance: Ls·dIrec/dt = r·(ib − Irec). -/
theorem recovery_current_satisfies_circuit_equation (t Ls r ib i0 Irec : ℝ) (ht : 0 < t) (hLs : 0 < Ls) (hr : 0 < r) (hib : 0 < ib)
    (hi0 : 0 < i0) (eIrec : Irec = ib - (ib - i0) * exp ((-t) * r / Ls)) :
    Ls * deriv (fun t ↦ ib - (ib - i0) * exp ((-t) * r / Ls)) t = r * (ib - Irec) := by
  subst eIrec
  have hder : HasDerivAt (fun t ↦ ib - (ib - i0) * exp ((-t) * r / Ls)) _ t :=
    ((((hasDerivAt_id' _).fun_neg.mul_const r).div_const Ls).exp.const_mul (ib - i0)).const_sub ib
  rw [hder.deriv]
  field_simp
  ring

/-- At the moment of healing, t = 0, the recovery current equals i0. -/
theorem recovery_current_starts_at_residual_current (Ls r ib i0 : ℝ) (hLs : 0 < Ls) (hr : 0 < r) (hib : 0 < ib) (hi0 : 0 < i0) :
    ib - (ib - i0) * exp ((-0) * r / Ls) = i0 := by
  norm_num

/-- The work ib·Ls·(ib − i0) supplied by the source during recovery, minus the heat Ls·(ib − i0)²/2 delivered to the load, equals the gain in kinetic energy Ls·(ib² − i0²)/2. -/
theorem source_work_minus_load_heat_eq_kinetic_energy_gain (Ls ib i0 : ℝ) (hLs : 0 < Ls) (hib : 0 < ib) (hi0 : 0 < i0) :
    ib * Ls * (ib - i0) - Ls * (ib - i0) ^ 2 / 2 = Ls * (ib ^ 2 - i0 ^ 2) / 2 := by
  ring

end CurrentDiversionAndRecoveryInA
